import Mathlib

/-!
# HF concentration and flux in a salt layer with trapping on silicon nitride

Planar Si₃N₄ exposed to NF₃ and NH₃ is covered by a layer of the salt (NH₄)₂SiF₆ of thickness s. The depth z runs from the outer salt surface (z = 0) to the nitride (z = s). HF is assumed to be the diffusing reactant, with diffusion coefficient D, concentration c(z) and flux −D dc/dz. Its concentration is held at C at the outer surface and vanishes at the nitride, where it reacts instantly. Traps in the salt capture HF at the rate kₜc per volume, with rate constant kₜ, so the quasi-steady profile obeys D c″ = kₜc. With the loss length l = √(D/kₜ), the solution is

c(z) = C sinh((s − z)/l) / sinh(s/l).

The theorems take this profile as given and evaluate it and its flux at the two faces of the layer, for positive s, l, C and D.
-/

open Real

namespace HfConcentrationAndFluxInA

/-- At the outer salt surface, z = 0, the HF concentration profile takes the value C. -/
theorem concentration_at_outer_surface (s l C : ℝ) (hs : 0 < s) (hl : 0 < l) (hC : 0 < C) :
    C * sinh ((s - 0) / l) / sinh (s / l) = C := by
  field_simp
  ring

/-- At the nitride, z = s, the HF concentration profile is zero. -/
theorem concentration_vanishes_at_nitride (s l C : ℝ) (hs : 0 < s) (hl : 0 < l) (hC : 0 < C) :
    C * sinh ((s - s) / l) / sinh (s / l) = 0 := by
  norm_num

/-- The HF flux −D dc/dz entering the salt at z = 0 equals DC/(l tanh(s/l)). -/
theorem flux_entering_salt (s l D C : ℝ) (hs : 0 < s) (hl : 0 < l) (hD : 0 < D) (hC : 0 < C) :
    (-D) * deriv (fun z ↦ C * sinh ((s - z) / l) / sinh (s / l)) 0 = D * C / (l * tanh (s / l)) := by
  have hder : HasDerivAt (fun z ↦ C * sinh ((s - z) / l) / sinh (s / l)) _ 0 :=
    ((((hasDerivAt_id' _).const_sub s).div_const l).sinh.const_mul C).div_const (sinh (s / l))
  rw [hder.deriv]
  simp only [Real.sinh_eq, Real.cosh_eq, Real.tanh_eq_sinh_div_cosh]
  field_simp
  ring

/-- The HF flux −D dc/dz reaching the nitride at z = s equals DC/(l sinh(s/l)). -/
theorem flux_reaching_nitride (s l D C : ℝ) (hs : 0 < s) (hl : 0 < l) (hD : 0 < D) (hC : 0 < C) :
    (-D) * deriv (fun z ↦ C * sinh ((s - z) / l) / sinh (s / l)) s = D * C / (l * sinh (s / l)) := by
  have hder : HasDerivAt (fun z ↦ C * sinh ((s - z) / l) / sinh (s / l)) _ s :=
    ((((hasDerivAt_id' _).const_sub s).div_const l).sinh.const_mul C).div_const (sinh (s / l))
  rw [hder.deriv]
  simp
  ring

end HfConcentrationAndFluxInA
